import Mathlib

/-!
# Switching-edge broadening in a laminar gas line

An ideal gas carries a dilute precursor, which neither reacts nor sticks, through a long circular tube of radius A and length Ln. The flow is steady and laminar with mean speed U and profile 2U(1 − rho²), where rho is the distance from the axis divided by A; w is the local speed minus U. Dd is the molecular diffusivity.

After the inlet concentration is switched on, the arrival time at distance Ln has mean Ln/U and variance var_t. The Taylor–Aris result var_t = (2Ln/U³)(Dd + A²U²/(48Dd)) is taken as a premise. The Péclet number is Pe = A·U/Dd.

For a given tube at fixed molar flow and temperature, U varies inversely with pressure, and Dd is assumed to do the same. Multiplying the pressure by a factor lam therefore divides both by lam.
-/

open Real

namespace SwitchingEdgeBroadeningInALaminar

/-- The parabolic profile 2U(1 − rho²) minus the mean speed U equals w = U(1 − 2rho²). -/
theorem laminar_speed_relative_to_mean (rho U w : ℝ) (hrho : 0 < rho) (hU : 0 < U) (ew : w = U * (1 - 2 * rho ^ 2)) :
    2 * U * (1 - rho ^ 2) - U = w := by
  subst ew
  ring

/-- The Taylor–Aris arrival-time variance divided by the squared transit time (Ln/U)² equals (2A/Ln)(1/Pe + Pe/48), with Pe = A·U/Dd. -/
theorem relative_variance_in_terms_of_peclet_number (U A Dd Ln var_t : ℝ) (hU : 0 < U) (hA : 0 < A) (hDd : 0 < Dd) (hLn : 0 < Ln)
    (evar_t : var_t = 2 * Ln / U ^ 3 * (Dd + A ^ 2 * U ^ 2 / (48 * Dd))) :
    var_t / (Ln / U) ^ 2 = 2 * A / Ln * (Dd / (A * U) + A * U / (48 * Dd)) := by
  subst evar_t
  field_simp

/-- Dividing both the mean speed and the diffusivity by the pressure factor lam, at fixed tube radius and length, multiplies the Taylor–Aris arrival-time variance by lam². -/
theorem variance_scales_with_pressure_factor_squared (U A Dd Ln lam var_t : ℝ) (hU : 0 < U) (hA : 0 < A) (hDd : 0 < Dd) (hLn : 0 < Ln)
    (hlam : 0 < lam) (evar_t : var_t = 2 * Ln / U ^ 3 * (Dd + A ^ 2 * U ^ 2 / (48 * Dd))) :
    2 * Ln / (U / lam) ^ 3 * (Dd / lam + A ^ 2 * (U / lam) ^ 2 / (48 * Dd / lam)) = lam ^ 2 * var_t := by
  subst evar_t
  field_simp

end SwitchingEdgeBroadeningInALaminar
